import Mathlib

/-!
# Cubic compressibility and strain variance at fixed enthalpy

The first theorem concerns a cubic crystal. q11 and q12 are its elastic constants C₁₁ and C₁₂, with q12 and the difference qd = q11 − q12 positive. t11 and t12 are the compliances s₁₁ and s₁₂, given by the cubic inversion formulas.

The second concerns a model cell with one strain x, static energy ½Kx² and n classical harmonic modes whose frequencies are proportional to exp(−g·x). th is k_B·T, with k_B the Boltzmann constant and T the temperature. A constant load, with energy n·g·th·x, puts the equilibrium at x = 0. al is the derivative of the mean strain with respect to k_B·T at fixed load, and Cx is the heat capacity at fixed load divided by k_B. Their formulas are premises, and n, K, g and th are positive.
-/

open Real

namespace CubicCompressibilityAndStrainVarianceAt

/-- The volume compressibility of a cubic crystal, 3·s₁₁ + 6·s₁₂, equals 3/(C₁₁ + 2·C₁₂). -/
theorem cubic_compressibility_from_elastic_constants (q12 qd q11 t11 t12 : ℝ) (hq12 : 0 < q12) (hqd : 0 < qd)
    (hne : (q11 - q12) * (q11 + 2 * q12) ≠ 0) (eq11 : q11 = q12 + qd)
    (et11 : t11 = (q11 + q12) / ((q11 - q12) * (q11 + 2 * q12)))
    (et12 : t12 = (-q12) / ((q11 - q12) * (q11 + 2 * q12))) :
    3 * t11 + 6 * t12 = 3 / (q11 + 2 * q12) := by
  subst et12 et11 eq11
  grind

/-- The strain variance at fixed temperature, th/K, minus the thermal-expansion term th²·al²/Cx equals th/(K + n·th·g²), the large-n strain variance at fixed enthalpy. -/
theorem strain_variance_minus_thermal_expansion_term (n K g th al Cx : ℝ) (hn : 0 < n) (hK : 0 < K) (hg : 0 < g) (hth : 0 < th)
    (eal : al = n * g / K) (eCx : Cx = n + n * g * th * al) :
    th / K - th ^ 2 * al ^ 2 / Cx = th / (K + n * th * g ^ 2) := by
  subst eCx eal
  field_simp
  ring

end CubicCompressibilityAndStrainVarianceAt
